import Mathlib

/-!
# Heat flow from a plasma-heated wafer through a gas layer to a chuck

A plasma heats a wafer, which loses heat through a thin layer of ideal gas to a chuck at constant temperature.

Each gas molecule has zi classical internal degrees of freedom. The heat capacity ratio of the gas is then γ = (zi + 5)/(zi + 3). The molecules that cross a plane from one side carry the mean energy (zi + 4)/2 · k_B·T each, where T is the gas temperature and k_B the Boltzmann constant.

The wafer has a uniform temperature, equal to that of the chuck when the plasma is switched on. t is the time since then, Q the constant heat flux from the plasma into the wafer, hh the constant heat transfer coefficient of the gas layer, and C the heat capacity of the wafer per area.
-/

open Real

namespace HeatFlowFromAPlasmaHeated

/-- The mean energy per crossing molecule in units of k_B·T, (zi + 4)/2, equals (γ + 1)/(2(γ − 1)) with γ = (zi + 5)/(zi + 3). -/
theorem mean_energy_per_crossing_molecule_from_heat_capacity_ratio (zi : ℝ) (hzi : 0 < zi) (hne : 2 * ((zi + 5) / (zi + 3) - 1) ≠ 0) :
    (zi + 4) / 2 = ((zi + 5) / (zi + 3) + 1) / (2 * ((zi + 5) / (zi + 3) - 1)) := by
  field_simp
  ring

/-- The temperature excess of the wafer over the chuck, θ(t) = Q/hh · (1 − exp(−hh·t/C)), satisfies the energy balance C·dθ/dt = Q − hh·θ at every time t > 0. -/
theorem wafer_temperature_rise_satisfies_energy_balance (t Q hh C : ℝ) (ht : 0 < t) (hQ : 0 < Q) (hhh : 0 < hh) (hC : 0 < C) :
    C * deriv (fun t ↦ Q / hh * (1 - exp ((-hh) * t / C))) t = Q - hh * (Q / hh * (1 - exp ((-hh) * t / C))) := by
  have hder : HasDerivAt (fun t ↦ Q / hh * (1 - exp ((-hh) * t / C))) _ t :=
    ((((hasDerivAt_id' _).const_mul (-hh)).div_const C).exp.const_sub 1).const_mul (Q / hh)
  rw [hder.deriv]
  field_simp
  ring

end HeatFlowFromAPlasmaHeated
